import Mathlib

/-!
# Equivalent anneal time of a thermal cycle: steps for Arrhenius damage on linear ramps

A magnetic tunnel junction stack is heated from Tb to Tp at constant rate bb, held, and cooled equally fast. Its damage X obeys dX/dt = g(X)·r(T), with absolute temperature T, Arrhenius rate r ∝ exp(−B/T) and B = E/k (activation energy over Boltzmann's constant). The theorems are steps toward finding the equally damaging hold time at Tp.

One route integrates r over the cycle, using e = Tp/B (not Euler's number), u = B(1/T−1/Tp) and y = e·u. The other follows the age A, the hold time at the present temperature that would produce the present damage. With Θ = T²/B, heating gives dA/dT = 1/bb−A/Θ, and the scaled age w = bb·A/Θ obeys Θ·dw/dT = 1−(1+2T/B)w. For comparison, a constant m replaces 1+2T/B. All variables in the theorems are positive.
-/

open Real

namespace EquivalentAnnealTimeOfAThermal

/-- At the temperature T = Tp/(1 + e·u), the Arrhenius exponent (Tp/e)(1/T − 1/Tp) equals u. Here Tp/e is E/k. -/
theorem ramp_temperature_inverts_exponent (u e Tp : ℝ) (hu : 0 < u) (he : 0 < e) (hTp : 0 < Tp) :
    Tp / e * (1 / (Tp / (1 + e * u)) - 1 / Tp) = u := by
  field_simp
  ring

/-- The derivative of the temperature Tp/(1 + e·u) with respect to the exponent u is −e·Tp/(1 + e·u)². -/
theorem deriv_ramp_temperature_wrt_exponent (u e Tp : ℝ) (hu : 0 < u) (he : 0 < e) (hTp : 0 < Tp) :
    deriv (fun u ↦ Tp / (1 + e * u)) u = (-e) * Tp / (1 + e * u) ^ 2 := by
  have hder : HasDerivAt (fun u ↦ Tp / (1 + e * u)) _ u :=
    (hasDerivAt_const _ Tp).fun_div (((hasDerivAt_id' _).const_mul e).const_add 1) (by positivity)
  rw [hder.deriv]
  ring

/-- The weight 1/(1 + y)² in the ramp integral equals 1 − 2y plus the exact remainder y²(3 + 2y)/(1 + y)². -/
theorem ramp_weight_expansion_with_remainder (y : ℝ) (hy : 0 < y) :
    1 / (1 + y) ^ 2 = 1 - 2 * y + y ^ 2 * (3 + 2 * y) / (1 + y) ^ 2 := by
  field_simp
  ring

/-- The difference 3(1 + y)² − (3 + 2y), used to compare the remainder with 3y², factors as y(4 + 3y). -/
theorem remainder_bound_gap_factorization (y : ℝ) (hy : 0 < y) :
    3 * (1 + y) ^ 2 - (3 + 2 * y) = y * (4 + 3 * y) := by
  ring

/-- The temperature derivative of the Arrhenius factor exp(−B/T) is that factor divided by the local temperature scale Θ = T²/B. -/
theorem deriv_arrhenius_factor_wrt_temperature (T B : ℝ) (hT : 0 < T) (hB : 0 < B) :
    deriv (fun T ↦ exp ((-B) / T)) T = exp ((-B) / T) / (T ^ 2 / B) := by
  have hder : HasDerivAt (fun T ↦ exp ((-B) / T)) _ T :=
    ((hasDerivAt_const _ (-B)).fun_div (hasDerivAt_id' _) (by positivity)).exp
  rw [hder.deriv]
  field_simp
  ring

/-- For the saturating damage X = 1 − exp(−r·A), with r = exp(−B/T) and the particular trial age A = T³, the derivative dX/dT equals (1 − X)·r·(dA/dT + A/Θ). -/
theorem deriv_saturating_damage_for_cubic_trial_age (T B : ℝ) (hT : 0 < T) (hB : 0 < B) :
    deriv (fun T ↦ 1 - exp ((-exp ((-B) / T)) * T ^ 3)) T = exp ((-exp ((-B) / T)) * T ^ 3) * exp ((-B) / T) * (3 * T ^ 2 + T ^ 3 / (T ^ 2 / B)) := by
  have hder : HasDerivAt (fun T ↦ 1 - exp ((-exp ((-B) / T)) * T ^ 3)) _ T :=
    (((hasDerivAt_const _ (-B)).fun_div (hasDerivAt_id' _) (by positivity)).exp.fun_neg.fun_mul ((hasDerivAt_id' _).fun_pow 3)).exp.const_sub 1
  rw [hder.deriv]
  field_simp
  ring

/-- For the particular trial function w = sin T and A = Θ·w/bb, the residual dA/dT − 1/bb + A/Θ of the age equation, multiplied by bb, equals the residual Θ·dw/dT − 1 + (1 + 2T/B)w of the scaled equation. -/
theorem age_equation_scaling_for_sine_trial_function (T B bb : ℝ) (hT : 0 < T) (hB : 0 < B) (hbb : 0 < bb) :
    bb * (deriv (fun T ↦ T ^ 2 / B * sin T / bb) T - 1 / bb + sin T / bb) = T ^ 2 / B * cos T - 1 + (1 + 2 * T / B) * sin T := by
  have hder : HasDerivAt (fun T ↦ T ^ 2 / B * sin T / bb) _ T :=
    ((((hasDerivAt_id' _).fun_pow 2).div_const B).fun_mul (hasDerivAt_id' _).sin).div_const bb
  rw [hder.deriv]
  field_simp
  ring

/-- With the rate ratio q = r(Tb)/r(T) = exp(−B(1/Tb − 1/T)), the comparison function v = (1 − q^m)/m satisfies Θ·dv/dT = q^m. -/
theorem scaled_deriv_of_comparison_function (T Tb B m : ℝ) (hT : 0 < T) (hTb : 0 < Tb) (hB : 0 < B) (hm : 0 < m) :
    T ^ 2 / B * deriv (fun T ↦ (1 - exp ((-m) * B * (1 / Tb - 1 / T))) / m) T = exp ((-m) * B * (1 / Tb - 1 / T)) := by
  have hder : HasDerivAt (fun T ↦ (1 - exp ((-m) * B * (1 / Tb - 1 / T))) / m) _ T :=
    (((((hasDerivAt_const _ 1).fun_div (hasDerivAt_id' _) (by positivity)).const_sub (1 / Tb)).const_mul ((-m) * B)).exp.const_sub 1).div_const m
  rw [hder.deriv]
  field_simp
  ring

end EquivalentAnnealTimeOfAThermal
